import Mathlib

/-!
# Spin–orbit levels of oxygen 2p orbitals in SrTiO₃: two identities for the radicand

Consider the oxygen 2p orbitals of cubic SrTiO₃ in a model without Ti–O hopping. The two π orbitals, transverse to the Ti–O bond, lie at energy zero, and the σ orbital, along the bond, lies at −δ. A spin–orbit term λ L·S acts on each oxygen, with angular momenta in units of ħ. Both δ and λ are assumed positive energies; in the theorems, dl is δ and lm is λ.

One doublet lies at λ/2. The other two follow from a 2×2 Hamiltonian with diagonal entries −λ/2 and −δ and off-diagonal entries λ/√2. Their energies are

ε± = −δ/2 − λ/4 ± ½√(δ² − δλ + 9λ²/4).

The theorems are algebraic identities for the radicand in this formula, used to show that the three doublets stay separate.
-/

open Real

namespace SpinOrbitLevelsOfOxygenP

/-- The radicand δ² − δλ + 9λ²/4 in the doublet energies ε± equals the sum of squares (δ − λ/2)² + 2λ². -/
theorem radicand_eq_sum_of_squares (lm dl : ℝ) (hlm : 0 < lm) (hdl : 0 < dl) :
    dl ^ 2 - dl * lm + 9 * lm ^ 2 / 4 = (dl - lm / 2) ^ 2 + 2 * lm ^ 2 := by
  ring

/-- The square (δ + 3λ/2)² exceeds the radicand δ² − δλ + 9λ²/4 by exactly 4δλ. -/
theorem square_minus_radicand_eq_four_delta_lambda (lm dl : ℝ) (hlm : 0 < lm) (hdl : 0 < dl) :
    (dl + 3 * lm / 2) ^ 2 - (dl ^ 2 - dl * lm + 9 * lm ^ 2 / 4) = 4 * dl * lm := by
  ring

end SpinOrbitLevelsOfOxygenP
